import Mathlib

/-!
# Sensitivity of a supershell node ratio to three scaled squared shell-energy amplitudes

The shell energy of neutral potassium clusters with N atoms oscillates with size, and its envelope amplitude C passes through supershell nodes, the minima of C²/N^(1/3). The values of C²/N^(1/3) at three sizes equally spaced in N^(1/3) are p1 (smallest cluster), p2 (middle) and p3 (largest). They are taken as positive and independent of each other. In a model where C²/N^(1/3) is a constant minus a cosine in N^(1/3) of known frequency, the position of the node follows from the ratio ρ = (p3 − p1)/K with K = p1 + p3 − 2·p2, where K is not zero. The derivatives of ρ are the coefficients that carry reading errors in p1, p2 and p3 over to ρ.
-/

open Real

namespace SensitivityOfASupershellNodeRatio

/-- With p2 and p3 held fixed, the derivative of the node ratio ρ with respect to p1, the value for the smallest cluster, is −(1 + ρ)/K. -/
theorem deriv_node_ratio_wrt_smallest_cluster_value (p1 p2 p3 : ℝ) (hp1 : 0 < p1) (hp2 : 0 < p2) (hp3 : 0 < p3) (hne : p1 + p3 - 2 * p2 ≠ 0) :
    deriv (fun p1 ↦ (p3 - p1) / (p1 + p3 - 2 * p2)) p1 = (-(1 + (p3 - p1) / (p1 + p3 - 2 * p2))) / (p1 + p3 - 2 * p2) := by
  have hder : HasDerivAt (fun p1 ↦ (p3 - p1) / (p1 + p3 - 2 * p2)) _ p1 :=
    ((hasDerivAt_id' _).const_sub p3).fun_div (((hasDerivAt_id' _).add_const p3).sub_const (2 * p2)) hne
  rw [hder.deriv]
  field_simp
  ring

/-- With p1 and p3 held fixed, the derivative of the node ratio ρ with respect to p2, the value for the middle cluster, is 2(p3 − p1)/K², which is 2ρ/K. -/
theorem deriv_node_ratio_wrt_middle_cluster_value (p1 p2 p3 : ℝ) (hp1 : 0 < p1) (hp2 : 0 < p2) (hp3 : 0 < p3) (hne : p1 + p3 - 2 * p2 ≠ 0)
    (hne1 : (p1 + p3 - 2 * p2) ^ 2 ≠ 0) :
    deriv (fun p2 ↦ (p3 - p1) / (p1 + p3 - 2 * p2)) p2 = 2 * (p3 - p1) / (p1 + p3 - 2 * p2) ^ 2 := by
  have hder : HasDerivAt (fun p2 ↦ (p3 - p1) / (p1 + p3 - 2 * p2)) _ p2 :=
    (hasDerivAt_const _ (p3 - p1)).fun_div (((hasDerivAt_id' _).const_mul 2).const_sub (p1 + p3)) hne
  rw [hder.deriv]
  ring

/-- With p1 and p2 held fixed, the derivative of the node ratio ρ with respect to p3, the value for the largest cluster, is (1 − ρ)/K. -/
theorem deriv_node_ratio_wrt_largest_cluster_value (p1 p2 p3 : ℝ) (hp1 : 0 < p1) (hp2 : 0 < p2) (hp3 : 0 < p3) (hne : p1 + p3 - 2 * p2 ≠ 0) :
    deriv (fun p3 ↦ (p3 - p1) / (p1 + p3 - 2 * p2)) p3 = (1 - (p3 - p1) / (p1 + p3 - 2 * p2)) / (p1 + p3 - 2 * p2) := by
  have hder : HasDerivAt (fun p3 ↦ (p3 - p1) / (p1 + p3 - 2 * p2)) _ p3 :=
    ((hasDerivAt_id' _).sub_const p1).fun_div (((hasDerivAt_id' _).const_add p1).sub_const (2 * p2)) hne
  rw [hder.deriv]
  field_simp

end SensitivityOfASupershellNodeRatio
